import Mathlib

/-!
# Apparent Activation Energy of Parallel Leakage Paths

A charge storage node is discharged by three parallel leakage currents, J1, J2 and J3, with the sum J. Each follows an Arrhenius law with a positive prefactor (A1, A2, A3) and a positive activation energy (e1, e2, e3), all independent of temperature. The variable b is 1/(kT), with Boltzmann's constant k and the absolute temperature T. The retention time is the time in which the node loses the fixed charge q, the product of its constant capacitance and the tolerated voltage drop. The currents are taken as constant during this drop, so the retention time is q/J. Em is the mean of the activation energies weighted by the currents, and Vm is their variance about Em with the same weights. In the case of only two paths, w is the share of one path in the total current.
-/

open Real

namespace ApparentActivationEnergyOfParallelLeakage

/-- The derivative of the logarithm of the retention time with respect to 1/(kT) equals the current-weighted mean of the activation energies. -/
theorem log_retention_time_slope_eq_mean_energy (b q A1 A2 A3 e1 e2 e3 J1 J2 J3 J Em : ℝ) (hb : 0 < b) (hq : 0 < q) (hA1 : 0 < A1)
    (hA2 : 0 < A2) (hA3 : 0 < A3) (he1 : 0 < e1) (he2 : 0 < e2) (he3 : 0 < e3)
    (eJ1 : J1 = A1 * exp ((-e1) * b)) (eJ2 : J2 = A2 * exp ((-e2) * b))
    (eJ3 : J3 = A3 * exp ((-e3) * b)) (eJ : J = J1 + J2 + J3)
    (eEm : Em = (e1 * J1 + e2 * J2 + e3 * J3) / J) :
    deriv (fun b ↦ log (q / (A1 * exp ((-e1) * b) + A2 * exp ((-e2) * b) + A3 * exp ((-e3) * b)))) b = Em := by
  subst eEm eJ eJ3 eJ2 eJ1
  have hder : HasDerivAt (fun b ↦ log (q / (A1 * exp ((-e1) * b) + A2 * exp ((-e2) * b) + A3 * exp ((-e3) * b)))) _ b :=
    ((hasDerivAt_const _ q).fun_div (((((hasDerivAt_id' _).const_mul (-e1)).exp.const_mul A1).fun_add (((hasDerivAt_id' _).const_mul (-e2)).exp.const_mul A2)).fun_add (((hasDerivAt_id' _).const_mul (-e3)).exp.const_mul A3)) (by positivity)).log (by positivity)
  rw [hder.deriv]
  field_simp
  ring

/-- The derivative of the first path's current share with respect to 1/(kT) equals this share times the difference between the mean activation energy and the path's own. -/
theorem deriv_current_share_eq_share_mul_energy_difference (b A1 A2 A3 e1 e2 e3 J1 J2 J3 J Em : ℝ) (hb : 0 < b) (hA1 : 0 < A1) (hA2 : 0 < A2)
    (hA3 : 0 < A3) (he1 : 0 < e1) (he2 : 0 < e2) (he3 : 0 < e3)
    (eJ1 : J1 = A1 * exp ((-e1) * b)) (eJ2 : J2 = A2 * exp ((-e2) * b))
    (eJ3 : J3 = A3 * exp ((-e3) * b)) (eJ : J = J1 + J2 + J3)
    (eEm : Em = (e1 * J1 + e2 * J2 + e3 * J3) / J) :
    deriv (fun b ↦ A1 * exp ((-e1) * b) / (A1 * exp ((-e1) * b) + A2 * exp ((-e2) * b) + A3 * exp ((-e3) * b))) b = J1 / J * (Em - e1) := by
  subst eEm eJ eJ3 eJ2 eJ1
  have hder : HasDerivAt (fun b ↦ A1 * exp ((-e1) * b) / (A1 * exp ((-e1) * b) + A2 * exp ((-e2) * b) + A3 * exp ((-e3) * b))) _ b :=
    (((hasDerivAt_id' _).const_mul (-e1)).exp.const_mul A1).fun_div (((((hasDerivAt_id' _).const_mul (-e1)).exp.const_mul A1).fun_add (((hasDerivAt_id' _).const_mul (-e2)).exp.const_mul A2)).fun_add (((hasDerivAt_id' _).const_mul (-e3)).exp.const_mul A3)) (by positivity)
  rw [hder.deriv]
  field_simp
  ring

/-- The derivative of the current-weighted mean activation energy with respect to 1/(kT) equals minus the current-weighted variance of the activation energies. -/
theorem deriv_mean_energy_eq_neg_variance (b A1 A2 A3 e1 e2 e3 J1 J2 J3 J Em Vm : ℝ) (hb : 0 < b) (hA1 : 0 < A1) (hA2 : 0 < A2)
    (hA3 : 0 < A3) (he1 : 0 < e1) (he2 : 0 < e2) (he3 : 0 < e3)
    (eJ1 : J1 = A1 * exp ((-e1) * b)) (eJ2 : J2 = A2 * exp ((-e2) * b))
    (eJ3 : J3 = A3 * exp ((-e3) * b)) (eJ : J = J1 + J2 + J3)
    (eEm : Em = (e1 * J1 + e2 * J2 + e3 * J3) / J)
    (eVm : Vm = (J1 * (e1 - Em) ^ 2 + J2 * (e2 - Em) ^ 2 + J3 * (e3 - Em) ^ 2) / J) :
    deriv (fun b ↦ (e1 * (A1 * exp ((-e1) * b)) + e2 * (A2 * exp ((-e2) * b)) + e3 * (A3 * exp ((-e3) * b))) / (A1 * exp ((-e1) * b) + A2 * exp ((-e2) * b) + A3 * exp ((-e3) * b))) b = -Vm := by
  subst eVm eEm eJ eJ3 eJ2 eJ1
  have hder : HasDerivAt (fun b ↦ (e1 * (A1 * exp ((-e1) * b)) + e2 * (A2 * exp ((-e2) * b)) + e3 * (A3 * exp ((-e3) * b))) / (A1 * exp ((-e1) * b) + A2 * exp ((-e2) * b) + A3 * exp ((-e3) * b))) _ b :=
    ((((((hasDerivAt_id' _).const_mul (-e1)).exp.const_mul A1).const_mul e1).fun_add ((((hasDerivAt_id' _).const_mul (-e2)).exp.const_mul A2).const_mul e2)).fun_add ((((hasDerivAt_id' _).const_mul (-e3)).exp.const_mul A3).const_mul e3)).fun_div (((((hasDerivAt_id' _).const_mul (-e1)).exp.const_mul A1).fun_add (((hasDerivAt_id' _).const_mul (-e2)).exp.const_mul A2)).fun_add (((hasDerivAt_id' _).const_mul (-e3)).exp.const_mul A3)) (by positivity)
  rw [hder.deriv]
  field_simp
  ring

/-- For two paths, the product of the current shares equals 1/4 minus the square of the amount by which one share differs from 1/2. -/
theorem two_path_share_product_eq_quarter_sub_sq (w : ℝ) (hw : 0 < w) :
    w * (1 - w) = 1 / 4 - (w - 1 / 2) ^ 2 := by
  ring

end ApparentActivationEnergyOfParallelLeakage
